import Mathlib

/-!
# Relaxation of the reaction field of a multipole in a Debye medium

A solute's multipole moment Q of order l sits in a spherical cavity (radius a, permittivity 1) within a Debye dielectric: relative permittivity ep, static value es, high-frequency value ei, Debye time tD. Fields are quasi-static. With C the real spherical harmonic (mean square 1/(2l+1)), the reaction potential is −R·rˡC, defining the reaction field R. At one frequency R = k·g·Q, where k = 1/(4πε₀a^(2l+1)); gs, gi are g at es, ei; dg is the amplitude gs−gi; fi = k·gi; df = k·dg. Ns, Ni are (l+1)·ep+l at es, ei. Both tau and tl denote the relaxation time tD·Ni/Ns. Sstep is the slow part R−fi·Q at time t after Q jumps from Qi to Qf, starting from equilibrium. The outer potential is Bp·C/(4πε₀r^(l+1)), the slow polarization is −(p/4π)∇(C/r^(l+1)), pdot is dp/dt, and x stands for l/(l+1).
-/

open Real

namespace RelaxationOfTheReactionFieldOf

/-- The response factor g = (l+1)(ep − 1)/((l+1)·ep + l) equals 1 − (2l+1)/((l+1)·ep + l). -/
theorem response_factor_eq_one_sub_fraction (l ep g : ℝ) (hep : 0 < ep) (hne : (l + 1) * ep + l ≠ 0)
    (eg : g = (l + 1) * (ep - 1) / ((l + 1) * ep + l)) :
    g = 1 - (2 * l + 1) / ((l + 1) * ep + l) := by
  subst eg
  field_simp
  ring

/-- The static response factor gs exceeds or falls short of the high-frequency one gi by the signed amount gs − gi = (2l+1)(l+1)(es − ei)/(Ns·Ni). -/
theorem static_minus_high_frequency_response (l es ei Ni Ns dg gi gs : ℝ) (hes : 0 < es) (hei : 0 < ei) (hne : Ns * Ni ≠ 0)
    (hne1 : Ni ≠ 0) (hne2 : Ns ≠ 0) (eNi : Ni = (l + 1) * ei + l)
    (eNs : Ns = (l + 1) * es + l) (edg : dg = (2 * l + 1) * (l + 1) * (es - ei) / (Ns * Ni))
    (egi : gi = (l + 1) * (ei - 1) / Ni) (egs : gs = (l + 1) * (es - 1) / Ns) :
    gs - gi = dg := by
  subst egs egi edg eNs eNi
  field_simp
  ring

/-- For t > 0, the slow part Sstep = df·(Qi + (Qf − Qi)(1 − exp(−t/tau))) satisfies the relaxation equation tau·dSstep/dt + Sstep = df·Qf. -/
theorem step_response_solves_relaxation_equation (t Qi Qf tau df Sstep : ℝ) (ht : 0 < t) (hQi : 0 < Qi) (hQf : 0 < Qf) (htau : 0 < tau)
    (hdf : 0 < df) (eSstep : Sstep = df * (Qi + (Qf - Qi) * (1 - exp ((-t) / tau)))) :
    tau * deriv (fun t ↦ df * (Qi + (Qf - Qi) * (1 - exp ((-t) / tau)))) t + Sstep = df * Qf := by
  subst eSstep
  have hder : HasDerivAt (fun t ↦ df * (Qi + (Qf - Qi) * (1 - exp ((-t) / tau)))) _ t :=
    (((((hasDerivAt_id' _).fun_neg.div_const tau).exp.const_sub 1).const_mul (Qf - Qi)).const_add Qi).const_mul df
  rw [hder.deriv]
  field_simp
  ring

/-- After the jump, the instantaneous part fi·Qf and the slow part Sstep add up to the initial equilibrium field (fi + df)·Qi plus the change (fi + df·(1 − exp(−t/tau)))·(Qf − Qi). -/
theorem reaction_field_after_sudden_change (t Qi Qf tau fi df Sstep : ℝ) (ht : 0 < t) (hQi : 0 < Qi) (hQf : 0 < Qf) (htau : 0 < tau)
    (hfi : 0 < fi) (hdf : 0 < df)
    (eSstep : Sstep = df * (Qi + (Qf - Qi) * (1 - exp ((-t) / tau)))) :
    fi * Qf + Sstep = (fi + df) * Qi + (fi + df * (1 - exp ((-t) / tau))) * (Qf - Qi) := by
  subst eSstep
  ring

/-- For a charge (l = 0), the relaxation time tD·((l+1)·ei + l)/((l+1)·es + l) reduces to tD·ei/es. -/
theorem relaxation_time_of_charge (es ei tD : ℝ) (hes : 0 < es) (hei : 0 < ei) (htD : 0 < tD) (hne : (0 + 1) * es + 0 ≠ 0) :
    tD * ((0 + 1) * ei + 0) / ((0 + 1) * es + 0) = tD * ei / es := by
  ring

/-- For a dipole (l = 1), the relaxation time tD·((l+1)·ei + l)/((l+1)·es + l) reduces to tD·(2·ei + 1)/(2·es + 1). -/
theorem relaxation_time_of_dipole (es ei tD : ℝ) (hes : 0 < es) (hei : 0 < ei) (htD : 0 < tD) :
    tD * ((1 + 1) * ei + 1) / ((1 + 1) * es + 1) = tD * (2 * ei + 1) / (2 * es + 1) := by
  ring

/-- The outer amplitude Bp = ((2l+1)·Q − (l+1)·p)/Ni satisfies (l+1)·Q + l·(Q − Bp) = (l+1)(ei·Bp + p), the continuity condition for the normal displacement at the cavity wall in the presence of the slow polarization. -/
theorem outer_amplitude_satisfies_displacement_continuity (l ei Q p Ni Bp : ℝ) (hei : 0 < ei) (hQ : 0 < Q) (hp : 0 < p) (hne : Ni ≠ 0)
    (eNi : Ni = (l + 1) * ei + l) (eBp : Bp = ((2 * l + 1) * Q - (l + 1) * p) / Ni) :
    (l + 1) * Q + l * (Q - Bp) = (l + 1) * (ei * Bp + p) := by
  subst eBp eNi
  field_simp
  ring

/-- Inserting the outer amplitude Bp into the Debye equation tD·pdot = −p + (es − ei)·Bp gives tD·pdot = −(Ns/Ni)·p + (2l+1)(es − ei)·Q/Ni. -/
theorem polarization_equation_with_feedback (l es ei tD Q p Ni Ns Bp pdot : ℝ) (hes : 0 < es) (hei : 0 < ei) (htD : 0 < tD)
    (hQ : 0 < Q) (hp : 0 < p) (hne : Ni ≠ 0) (eNi : Ni = (l + 1) * ei + l)
    (eNs : Ns = (l + 1) * es + l) (eBp : Bp = ((2 * l + 1) * Q - (l + 1) * p) / Ni)
    (epdot : pdot = ((-p) + (es - ei) * Bp) / tD) :
    tD * pdot = (-Ns) * p / Ni + (2 * l + 1) * (es - ei) * Q / Ni := by
  subst epdot eBp eNs eNi
  grind

/-- With tl = tD·Ni/Ns, the Debye equation for p gives tl·(l+1)·pdot/Ni = −(Q − Bp − gi·Q) + dg·Q. Here Q − Bp − gi·Q is the slow part of the reaction field divided by k. -/
theorem polarization_rate_in_terms_of_slow_reaction_field (l es ei tD Q p Ni Bp Ns dg gi pdot tl : ℝ) (hes : 0 < es) (hei : 0 < ei) (htD : 0 < tD)
    (hQ : 0 < Q) (hp : 0 < p) (hne : Ni ≠ 0) (hne1 : Ns * Ni ≠ 0) (hne2 : Ns ≠ 0)
    (eNi : Ni = (l + 1) * ei + l) (eBp : Bp = ((2 * l + 1) * Q - (l + 1) * p) / Ni)
    (eNs : Ns = (l + 1) * es + l) (edg : dg = (2 * l + 1) * (l + 1) * (es - ei) / (Ns * Ni))
    (egi : gi = (l + 1) * (ei - 1) / Ni) (epdot : pdot = ((-p) + (es - ei) * Bp) / tD)
    (etl : tl = tD * Ni / Ns) :
    tl * (l + 1) * pdot / Ni = (-(Q - Bp - gi * Q)) + dg * Q := by
  subst etl epdot egi edg eNs eBp eNi
  field_simp
  ring

/-- The ratio of the relaxation time of order l to the Debye time is tl/tD = (ei + l/(l+1))/(es + l/(l+1)). -/
theorem relaxation_time_over_debye_time (l es ei tD Ni Ns tl : ℝ) (hes : 0 < es) (hei : 0 < ei) (htD : 0 < tD) (hne : Ns ≠ 0)
    (hne1 : es + l / (l + 1) ≠ 0) (hne2 : l + 1 ≠ 0) (eNi : Ni = (l + 1) * ei + l)
    (eNs : Ns = (l + 1) * es + l) (etl : tl = tD * Ni / Ns) :
    tl / tD = (ei + l / (l + 1)) / (es + l / (l + 1)) := by
  subst etl eNs eNi
  field_simp

/-- For x > 0, the derivative of the time ratio (ei + x)/(es + x) with respect to x is (es − ei)/(es + x)². -/
theorem derivative_of_relaxation_time_ratio (es ei x : ℝ) (hes : 0 < es) (hei : 0 < ei) (hx : 0 < x) :
    deriv (fun x ↦ (ei + x) / (es + x)) x = (es - ei) / (es + x) ^ 2 := by
  have hder : HasDerivAt (fun x ↦ (ei + x) / (es + x)) _ x :=
    ((hasDerivAt_id' _).const_add ei).fun_div ((hasDerivAt_id' _).const_add es) (by positivity)
  rw [hder.deriv]
  ring

end RelaxationOfTheReactionFieldOf
